import Mathlib

/-!
# Surface strain from buried dots and its effect on dot nucleation in a stack of layers

Misfitting dots buried at depth Hs in an isotropic, linearly elastic half-space strain its traction-free surface and bias nucleation of the next layer. mus is the shear modulus, nus = pp/3 Poisson's ratio, q the lateral wave number, xx the lateral position, zz the depth. With constants Bs, Cs, the displacement cancelling surface tractions has the form
u_x = −q(Bs + Cs·zz) exp(−q·zz) sin(q·xx),
u_z = −[q(Bs + Cs·zz) + (3 − 4nus)Cs] exp(−q·zz) cos(q·xx);
dv is its divergence, sxz its surface shear stress. A nucleus is a thin coherent patch with misfit es, in-plane elastic strains ea, eb, tensor shear strain ec and normal elastic strain ezz. In a stack with spacing Hs, ss = q·Hs, and gs is the dimensionless interlayer coupling: to first order, a layer's density modulation passes to the next with the factor gs·ss·exp(−ss).
-/

open Real

namespace SurfaceStrainFromBuriedDotsAnd

/-- The displacement (u_x, u_z) has the divergence 2(1 − 2nus)·q·Cs·exp(−q·zz)·cos(q·xx), stated for positive coordinates and parameters. -/
theorem divergence_of_decaying_displacement (xx zz q Bs Cs pp dv nus : ℝ) (hxx : 0 < xx) (hzz : 0 < zz) (hq : 0 < q) (hBs : 0 < Bs)
    (hCs : 0 < Cs) (hpp : 0 < pp)
    (edv : dv = deriv (fun xx ↦ (-q) * (Bs + Cs * zz) * exp ((-q) * zz) * sin (q * xx)) xx + deriv (fun zz ↦ (-(q * (Bs + Cs * zz) + (3 - 4 * (pp / 3)) * Cs)) * exp ((-q) * zz) * cos (q * xx)) zz)
    (enus : nus = pp / 3) :
    dv = 2 * (1 - 2 * nus) * q * Cs * exp ((-q) * zz) * cos (q * xx) := by
  subst enus edv
  have hder1 : HasDerivAt (fun xx ↦ (-q) * (Bs + Cs * zz) * exp ((-q) * zz) * sin (q * xx)) _ xx :=
    ((hasDerivAt_id' _).const_mul q).sin.const_mul ((-q) * (Bs + Cs * zz) * exp ((-q) * zz))
  have hder2 : HasDerivAt (fun zz ↦ (-(q * (Bs + Cs * zz) + (3 - 4 * (pp / 3)) * Cs)) * exp ((-q) * zz) * cos (q * xx)) _ zz :=
    ((((((hasDerivAt_id' _).const_mul Cs).const_add Bs).const_mul q).add_const ((3 - 4 * (pp / 3)) * Cs)).fun_neg.fun_mul ((hasDerivAt_id' _).const_mul (-q)).exp).mul_const (cos (q * xx))
  rw [hder1.deriv, hder2.deriv]
  ring

/-- At the surface zz = 0, the shear stress mus·(∂u_x/∂zz + ∂u_z/∂xx) equals 2·mus·q·[q·Bs + (1 − 2nus)Cs]·sin(q·xx), stated for positive xx and parameters. -/
theorem surface_shear_stress_of_decaying_displacement (xx q mus Bs Cs pp nus sxz : ℝ) (hxx : 0 < xx) (hq : 0 < q) (hmus : 0 < mus)
    (hBs : 0 < Bs) (hCs : 0 < Cs) (hpp : 0 < pp) (enus : nus = pp / 3)
    (esxz : sxz = mus * (deriv (fun zz ↦ (-q) * (Bs + Cs * zz) * exp ((-q) * zz) * sin (q * xx)) 0 + deriv (fun xx ↦ (-(q * (Bs + Cs * 0) + (3 - 4 * (pp / 3)) * Cs)) * exp ((-q) * 0) * cos (q * xx)) xx)) :
    sxz = 2 * mus * q * (q * Bs + (1 - 2 * nus) * Cs) * sin (q * xx) := by
  subst esxz enus
  have hder1 : HasDerivAt (fun zz ↦ (-q) * (Bs + Cs * zz) * exp ((-q) * zz) * sin (q * xx)) _ 0 :=
    (((((hasDerivAt_id' _).const_mul Cs).const_add Bs).const_mul (-q)).fun_mul ((hasDerivAt_id' _).const_mul (-q)).exp).mul_const (sin (q * xx))
  have hder2 : HasDerivAt (fun xx ↦ (-(q * (Bs + Cs * 0) + (3 - 4 * (pp / 3)) * Cs)) * exp ((-q) * 0) * cos (q * xx)) _ xx :=
    ((hasDerivAt_id' _).const_mul q).cos.const_mul ((-(q * (Bs + Cs * 0) + (3 - 4 * (pp / 3)) * Cs)) * exp ((-q) * 0))
  rw [hder1.deriv, hder2.deriv]
  simp
  ring

/-- The factor q·exp(−q·Hs), which carries the wave-number dependence of the surface strain amplitude, has the derivative (1 − q·Hs)·exp(−q·Hs) with respect to q. -/
theorem derivative_of_surface_strain_amplitude (q Hs : ℝ) (hq : 0 < q) (hHs : 0 < Hs) :
    deriv (fun q ↦ q * exp ((-q) * Hs)) q = (1 - q * Hs) * exp ((-q) * Hs) := by
  have hder : HasDerivAt (fun q ↦ q * exp ((-q) * Hs)) _ q :=
    (hasDerivAt_id' _).fun_mul ((hasDerivAt_id' _).fun_neg.mul_const Hs).exp
  rw [hder.deriv]
  ring

/-- When the normal strain takes its plane-stress value ezz = −nus(ea + eb)/(1 − nus), the isotropic elastic energy density equals [mus/(1 − nus)](ea² + eb² + 2nus·ea·eb) + 2mus·ec². This is stated for positive ea, eb, ec, mus and nus, with nus different from 1/2 and 1. -/
theorem elastic_energy_density_in_plane_stress (mus ea eb ec pp nus ezz : ℝ) (hmus : 0 < mus) (hea : 0 < ea) (heb : 0 < eb)
    (hec : 0 < ec) (hpp : 0 < pp) (hne : 1 - nus ≠ 0) (hne1 : 1 - 2 * nus ≠ 0)
    (enus : nus = pp / 3) (eezz : ezz = (-nus) * (ea + eb) / (1 - nus)) :
    mus * (ea ^ 2 + eb ^ 2 + ezz ^ 2 + 2 * ec ^ 2) + mus * nus / (1 - 2 * nus) * (ea + eb + ezz) ^ 2 = mus / (1 - nus) * (ea ^ 2 + eb ^ 2 + 2 * nus * ea * eb) + 2 * mus * ec ^ 2 := by
  subst eezz enus
  grind

/-- With the strain of the underlying surface set to zero (written 0·ea, 0·eb, 0·ec), both in-plane elastic strains of the patch are −es. Its plane-stress energy density is then es² times the biaxial modulus 2mus(1 + nus)/(1 − nus). -/
theorem patch_energy_density_on_unstrained_surface (es mus ea eb ec pp nus : ℝ) (hes : 0 < es) (hmus : 0 < mus) (hea : 0 < ea)
    (heb : 0 < eb) (hec : 0 < ec) (hpp : 0 < pp) (hne : 1 - pp / 3 ≠ 0) (hne1 : 1 - nus ≠ 0)
    (enus : nus = pp / 3) :
    mus / (1 - pp / 3) * ((0 * ea - es) ^ 2 + (0 * eb - es) ^ 2 + 2 * (pp / 3) * (0 * ea - es) * (0 * eb - es)) + 2 * mus * (0 * ec) ^ 2 = 2 * mus * (1 + nus) / (1 - nus) * es ^ 2 := by
  subst enus
  ring

/-- The factor Λ = (1 + gs·ss)·exp(−ss), which multiplies the depth-weighted sum of buried density modulations with each added layer, has the derivative (gs − 1 − gs·ss)·exp(−ss) with respect to ss. -/
theorem derivative_of_layer_to_layer_factor (gs ss : ℝ) (hgs : 0 < gs) (hss : 0 < ss) :
    deriv (fun ss ↦ (1 + gs * ss) * exp (-ss)) ss = (gs - 1 - gs * ss) * exp (-ss) := by
  have hder : HasDerivAt (fun ss ↦ (1 + gs * ss) * exp (-ss)) _ ss :=
    (((hasDerivAt_id' _).const_mul gs).const_add 1).fun_mul (hasDerivAt_id' _).fun_neg.exp
  rw [hder.deriv]
  ring

/-- The function ss²/[exp(2ss) − (1 + gs·ss)²], which for gs < 1 is (S − 1)/gs² for the saturated structure factor S of a tall stack, has the derivative 2ss·[(1 − ss)·exp(2ss) − 1 − gs·ss]/[exp(2ss) − (1 + gs·ss)²]² with respect to ss. This holds for positive ss and gs wherever the denominator is nonzero. -/
theorem derivative_of_saturated_structure_factor_excess (gs ss : ℝ) (hgs : 0 < gs) (hss : 0 < ss) (hne : exp (2 * ss) - (1 + gs * ss) ^ 2 ≠ 0)
    (hne1 : (exp (2 * ss) - (1 + gs * ss) ^ 2) ^ 2 ≠ 0) :
    deriv (fun ss ↦ ss ^ 2 / (exp (2 * ss) - (1 + gs * ss) ^ 2)) ss = 2 * ss * ((1 - ss) * exp (2 * ss) - 1 - gs * ss) / (exp (2 * ss) - (1 + gs * ss) ^ 2) ^ 2 := by
  have hder : HasDerivAt (fun ss ↦ ss ^ 2 / (exp (2 * ss) - (1 + gs * ss) ^ 2)) _ ss :=
    ((hasDerivAt_id' _).fun_pow 2).fun_div (((hasDerivAt_id' _).const_mul 2).exp.fun_sub ((((hasDerivAt_id' _).const_mul gs).const_add 1).fun_pow 2)) hne
  rw [hder.deriv]
  ring

end SurfaceStrainFromBuriedDotsAnd
